import Mathlib

/-!
# Dimer pressure from a fixed phosphorus charge in a sealed ampoule

A rigid ampoule of volume V at uniform temperature T holds N moles of phosphorus atoms, all in the vapour as ideal gases P₂ and P₄. Their partial pressures obey 2P₂ + 4P₄ = S, with S = NRT/V, and the equilibrium P₄ ⇌ 2P₂ has constant K = P₂²/P₄. With s = S/K, the positive solution is F = P₂/K = (√(1 + 4s) − 1)/4. The symbol f stands for 2/(1 + √(1 + 4s)).

The dissociation enthalpy ΔH per mole of P₄ is taken as constant. For a reference temperature T₀, t = T/T₀, a = ΔH/(RT₀), and b is the value of s at T₀. Van 't Hoff's law gives Kt = K(T)/K(T₀) = exp(a(1 − 1/t)), and st = bt/Kt is the value of s at temperature T for fixed N and V.
-/

open Real

namespace DimerPressureFromAFixedPhosphorus

/-- For s > 0, the fraction of phosphorus atoms in dimers, 2P₂/S = 2F/s, equals f = 2/(1 + √(1 + 4s)). -/
theorem fraction_of_atoms_in_dimers (s F f : ℝ) (hs : 0 < s) (eF : F = (√(1 + 4 * s) - 1) / 4)
    (ef : f = 2 / (1 + √(1 + 4 * s))) :
    2 * F / s = f := by
  subst ef eF
  grind

/-- For s > 0, with F and 2 − f nonzero, the reduced dimer pressure F = P₂/K has the logarithmic derivative (s/F) dF/ds = 1/(2 − f). -/
theorem log_derivative_of_reduced_dimer_pressure (s F f : ℝ) (hs : 0 < s) (hne : F ≠ 0) (hne1 : 2 - f ≠ 0)
    (eF : F = (√(1 + 4 * s) - 1) / 4) (ef : f = 2 / (1 + √(1 + 4 * s))) :
    s * deriv (fun s ↦ (√(1 + 4 * s) - 1) / 4) s / F = 1 / (2 - f) := by
  subst ef eF
  have hder : HasDerivAt (fun s ↦ (√(1 + 4 * s) - 1) / 4) _ s :=
    (((((hasDerivAt_id' _).const_mul 4).const_add 1).sqrt (by positivity)).sub_const 1).div_const 4
  rw [hder.deriv]
  grind

/-- For positive t, a and b, the ratio s = S/K at fixed N and V, given by st = bt/exp(a(1 − 1/t)), has the logarithmic derivative d ln st/d ln t = 1 − a/t, where a/t = ΔH/(RT). -/
theorem log_derivative_of_s_with_temperature (t a b Kt st : ℝ) (ht : 0 < t) (ha : 0 < a) (hb : 0 < b)
    (eKt : Kt = exp (a * (1 - 1 / t))) (est : st = b * t / Kt) :
    t * deriv (fun t ↦ b * t / exp (a * (1 - 1 / t))) t / st = 1 - a / t := by
  subst est eKt
  have hder : HasDerivAt (fun t ↦ b * t / exp (a * (1 - 1 / t))) _ t :=
    ((hasDerivAt_id' _).const_mul b).fun_div ((((hasDerivAt_const _ 1).fun_div (hasDerivAt_id' _) (by positivity)).const_sub 1).const_mul a).exp (by positivity)
  rw [hder.deriv]
  field_simp
  ring

end DimerPressureFromAFixedPhosphorus
